import Mathlib

/-!
# Crossing of Molecular and Atomic Energy Lines in Dissociative Adsorption

A molecule A₂ adsorbs on a surface as two separate atoms. Near their crossing, the potential energy curves of the molecular and the atomic configuration are taken as straight lines in a coordinate q that grows towards the surface. The molecular line is p·q, with slope p > 0. The atomic line is d + r·(l − q), with slope −r, where r > 0. Energies are per A₂ molecule, counted from A₂ at rest far from the clean surface. The reaction energy d is the energy of the adsorbed minimum, and l > 0 is the value of q at which the extrapolated atomic line reaches d. In the second theorem the molecular line is shifted by the energy m to m + p·q, while the gas level and the atomic line stay fixed.
-/

open Real

namespace CrossingOfMolecularAndAtomicEnergy

/-- At q = (d + r·l)/(p + r), the molecular line and the atomic line have the same energy. -/
theorem molecular_and_atomic_lines_meet (p r l d : ℝ) (hp : 0 < p) (hr : 0 < r) (hl : 0 < l) :
    p * (d + r * l) / (p + r) = d + r * (l - (d + r * l) / (p + r)) := by
  field_simp
  ring

/-- At the crossing point q = (d + r·l − m)/(p + r), the energy of the shifted molecular line is the weighted mean of d + r·l and m, with weights p/(p + r) and r/(p + r). -/
theorem crossing_energy_with_shifted_molecular_line (p r l d m : ℝ) (hp : 0 < p) (hr : 0 < r) (hl : 0 < l) :
    m + p * (d + r * l - m) / (p + r) = (p * (d + r * l) + r * m) / (p + r) := by
  field_simp
  ring

end CrossingOfMolecularAndAtomicEnergy
